import Mathlib

/-!
# Two forms of the optimal mean defect count per die

A wafer is cut into dies of area A, with the die count treated as continuous and without edge loss. A working die sells for kA^b, with k constant and b > 1; a failed die earns nothing. Fatal defects have mean density D, so x = AD is the mean defect count per die. The yield is (1 + x/a)^(−a), where a > 0 is the clustering parameter, independent of A; small a means strong clustering. With s = b − 1, revenue per wafer at fixed D is proportional to x^s (1 + x/a)^(−a). For 0 < s < a, its maximum lies at x* = sa/(a − s); for s ≥ a there is no finite optimum. The symbol d = a − s is the distance from this threshold. The theorems take the expression for x* as given and rewrite it algebraically.
-/

open Real

namespace TwoFormsOfTheOptimalMean

/-- For a > 0 and d > 0, setting s = a − d in the expression sa/(a − s) for the optimal mean defect count gives a²/d − a. -/
theorem optimal_defect_count_in_terms_of_threshold_distance (a d : ℝ) (ha : 0 < a) (hd : 0 < d) (hne : a - (a - d) ≠ 0) :
    (a - d) * a / (a - (a - d)) = a ^ 2 / d - a := by
  field_simp
  ring

/-- For positive s and a with s ≠ a, the expression sa/(a − s), which is the optimal mean defect count when s < a, equals the Poisson term s plus the clustering term s²/(a − s). -/
theorem optimal_defect_count_eq_poisson_term_add_clustering_term (s a : ℝ) (hs : 0 < s) (ha : 0 < a) (hne : a - s ≠ 0) :
    s * a / (a - s) = s + s ^ 2 / (a - s) := by
  field_simp
  ring

end TwoFormsOfTheOptimalMean
